import Mathlib

/-!
# Loading effect on the composition of selectively grown SiGe

Si₁₋ₓGeₓ grows from dichlorosilane (suffix S) and germane (suffix G) in mask windows covering area fraction f (or f1, f2). The precursors diffuse steadily through a stagnant film of thickness dl and are incorporated independently, at first order, in the windows only. CS, CG are reservoir concentrations; kS, kG surface rate constants; hS, hG diffusivities divided by dl; aS = kS/hS, aG = kG/hG Damköhler numbers. For laterally uniform surface concentrations, the incorporation fluxes per window area, JS, JG, are taken as kC/(1+fk/h). The atomic ratio is r = JG/JS = x/(1−x); t = ln r; x0 is x as f→0; bs = (1−x0)·aG + x0·aS.

For stripe windows of pitch Lp, surface concentrations may vary: y is the coordinate across the stripes, z the height above the wafer, Dd one precursor's diffusivity, q = 2π·nn/Lp the wavenumber of harmonic nn.
-/

open Real

namespace LoadingEffectOnTheCompositionOf

/-- The silicon flux JS = kS·CS/(1 + f·kS/hS) satisfies the surface balance: the diffusive supply hS·(CS − JS/kS), with JS/kS the surface concentration, equals the consumption f·JS per unit of wafer area. -/
theorem silicon_flux_satisfies_surface_balance (f kS hS CS JS : ℝ) (hf : 0 < f) (hkS : 0 < kS) (hhS : 0 < hS) (hCS : 0 < CS)
    (eJS : JS = kS * CS / (1 + f * kS / hS)) :
    hS * (CS - JS / kS) = f * JS := by
  subst eJS
  field_simp
  ring

/-- The germanium flux equals the reservoir concentration of germane divided by the sum of the reaction resistance 1/kG and the transport resistance f/hG. -/
theorem germanium_flux_as_series_resistances (f kG hG CG JG : ℝ) (hf : 0 < f) (hkG : 0 < kG) (hhG : 0 < hG) (hCG : 0 < CG)
    (eJG : JG = kG * CG / (1 + f * kG / hG)) :
    JG = CG / (1 / kG + f / hG) := by
  subst eJG
  field_simp

/-- The ratio of the germanium flux to the silicon flux equals kG·CG/(kS·CS) times the loading factor (1 + f·kS/hS)/(1 + f·kG/hG). -/
theorem atomic_ratio_loading_law (f kS kG hS hG CS CG JG JS : ℝ) (hf : 0 < f) (hkS : 0 < kS) (hkG : 0 < kG) (hhS : 0 < hS)
    (hhG : 0 < hG) (hCS : 0 < CS) (hCG : 0 < CG) (eJG : JG = kG * CG / (1 + f * kG / hG))
    (eJS : JS = kS * CS / (1 + f * kS / hS)) :
    JG / JS = kG * CG / (kS * CS) * (1 + f * kS / hS) / (1 + f * kG / hG) := by
  subst eJS eJG
  field_simp

/-- With the loading law r = x0/(1 − x0) · (1 + f·aS)/(1 + f·aG), the derivative of the germanium fraction x = r/(1 + r) with respect to f is −x0·(1 − x0)·(aG − aS)/(1 + f·bs)². -/
theorem germanium_fraction_slope_with_open_fraction (f x0 aS aG bs : ℝ) (hf : 0 < f) (hx0 : 0 < x0) (haS : 0 < aS) (haG : 0 < aG)
    (hne : 1 + x0 / (1 - x0) * (1 + f * aS) / (1 + f * aG) ≠ 0) (hne1 : 1 - x0 ≠ 0)
    (hne2 : (1 + f * bs) ^ 2 ≠ 0) (ebs : bs = (1 - x0) * aG + x0 * aS) :
    deriv (fun f ↦ x0 / (1 - x0) * (1 + f * aS) / (1 + f * aG) / (1 + x0 / (1 - x0) * (1 + f * aS) / (1 + f * aG))) f = (-x0) * (1 - x0) * (aG - aS) / (1 + f * bs) ^ 2 := by
  subst ebs
  have hder : HasDerivAt (fun f ↦ x0 / (1 - x0) * (1 + f * aS) / (1 + f * aG) / (1 + x0 / (1 - x0) * (1 + f * aS) / (1 + f * aG))) _ f :=
    (((((hasDerivAt_id' _).mul_const aS).const_add 1).const_mul (x0 / (1 - x0))).fun_div (((hasDerivAt_id' _).mul_const aG).const_add 1) (by positivity)).fun_div ((((((hasDerivAt_id' _).mul_const aS).const_add 1).const_mul (x0 / (1 - x0))).fun_div (((hasDerivAt_id' _).mul_const aG).const_add 1) (by positivity)).const_add 1) hne
  rw [hder.deriv]
  field_simp
  ring

/-- If both Damköhler numbers have the same value aS, the germanium fraction given by the loading law equals x0 at any open fraction f > 0. -/
theorem equal_damkohler_numbers_give_loading_free_composition (f x0 aS : ℝ) (hf : 0 < f) (hx0 : 0 < x0) (haS : 0 < aS)
    (hne : 1 + x0 / (1 - x0) * (1 + f * aS) / (1 + f * aS) ≠ 0) (hne1 : 1 - x0 ≠ 0) :
    x0 / (1 - x0) * (1 + f * aS) / (1 + f * aS) / (1 + x0 / (1 - x0) * (1 + f * aS) / (1 + f * aS)) = x0 := by
  field_simp
  ring

/-- The atomic ratio JG/JS is the weighted mean of the reaction-limited ratio kG·CG/(kS·CS) and the transport-limited ratio hG·CG/(hS·CS), with weights in the proportion 1 to f·kG/hG. -/
theorem atomic_ratio_as_weighted_mean_of_reaction_and_transport_ratios (f kS kG hS hG CS CG JG JS : ℝ) (hf : 0 < f) (hkS : 0 < kS) (hkG : 0 < kG) (hhS : 0 < hS)
    (hhG : 0 < hG) (hCS : 0 < CS) (hCG : 0 < CG) (eJG : JG = kG * CG / (1 + f * kG / hG))
    (eJS : JS = kS * CS / (1 + f * kS / hS)) :
    JG / JS = (kG * CG / (kS * CS) + f * (kG / hG) * hG * CG / (hS * CS)) / (1 + f * kG / hG) := by
  subst eJS eJG
  field_simp

/-- For the same x0 and the same Damköhler numbers, the atomic ratio given by the loading law at open fraction f2, divided by that at f1, equals (1 + f2·aS)(1 + f1·aG)/((1 + f1·aS)(1 + f2·aG)), a factor that does not contain x0. -/
theorem atomic_ratio_transfer_factor_between_patterns (f1 f2 x0 aS aG : ℝ) (hf1 : 0 < f1) (hf2 : 0 < f2) (hx0 : 0 < x0) (haS : 0 < aS)
    (haG : 0 < aG) (hne : x0 / (1 - x0) * (1 + f1 * aS) / (1 + f1 * aG) ≠ 0)
    (hne1 : 1 - x0 ≠ 0) :
    x0 / (1 - x0) * (1 + f2 * aS) / (1 + f2 * aG) / (x0 / (1 - x0) * (1 + f1 * aS) / (1 + f1 * aG)) = (1 + f2 * aS) * (1 + f1 * aG) / ((1 + f1 * aS) * (1 + f2 * aG)) := by
  field_simp

/-- For the concentration depletion mode sinh(q·(dl − z))·cos(q·y)/(Dd·q·cosh(q·dl)), the flux towards the wafer, −Dd times the z-derivative of the mode, equals cos(q·y) at z = 0 and y > 0. -/
theorem depletion_mode_carries_cosine_surface_flux (y q dl Dd : ℝ) (hy : 0 < y) (hq : 0 < q) (hdl : 0 < dl) (hDd : 0 < Dd) :
    (-Dd) * deriv (fun z ↦ sinh (q * (dl - z)) * cos (q * y) / (Dd * q * cosh (q * dl))) 0 = cos (q * y) := by
  have hder : HasDerivAt (fun z ↦ sinh (q * (dl - z)) * cos (q * y) / (Dd * q * cosh (q * dl))) _ 0 :=
    ((((hasDerivAt_id' _).const_sub dl).const_mul q).sinh.mul_const (cos (q * y))).div_const (Dd * q * cosh (q * dl))
  rw [hder.deriv]
  field_simp
  ring

/-- At z = 0 and y > 0, the depletion mode sinh(q·(dl − z))·cos(q·y)/(Dd·q·cosh(q·dl)) has the value tanh(q·dl)·cos(q·y)/(Dd·q). -/
theorem depletion_mode_surface_value (y q dl Dd : ℝ) (hy : 0 < y) (hq : 0 < q) (hdl : 0 < dl) (hDd : 0 < Dd) :
    sinh (q * (dl - 0)) * cos (q * y) / (Dd * q * cosh (q * dl)) = tanh (q * dl) * cos (q * y) / (Dd * q) := by
  simp only [Real.sinh_eq, Real.cosh_eq, Real.tanh_eq_sinh_div_cosh]
  field_simp
  ring

/-- The square of 2·sin(nn·π·f)/(nn·π), the Fourier coefficient of the stripe windows' indicator function, divided by 2·f·Dd times the wavenumber 2π·nn/Lp, equals Lp·sin²(nn·π·f)/(π³·f·nn³·Dd). -/
theorem stripe_harmonic_resistance_coefficient (f Dd Lp nn : ℝ) (hf : 0 < f) (hDd : 0 < Dd) (hLp : 0 < Lp) (hnn : 0 < nn) :
    (2 * sin (nn * π * f) / (nn * π)) ^ 2 / (2 * f * Dd * 2 * π * nn / Lp) = Lp * (sin (nn * π * f)) ^ 2 / (π ^ 3 * f * nn ^ 3 * Dd) := by
  field_simp

/-- For t = ln r > 0, the derivative of the germanium fraction x = exp(t)/(1 + exp(t)) with respect to t equals x·(1 − x). -/
theorem germanium_fraction_slope_with_log_atomic_ratio (t : ℝ) (ht : 0 < t) :
    deriv (fun t ↦ exp t / (1 + exp t)) t = exp t / (1 + exp t) * (1 - exp t / (1 + exp t)) := by
  have hder : HasDerivAt (fun t ↦ exp t / (1 + exp t)) _ t :=
    (hasDerivAt_id' _).exp.fun_div ((hasDerivAt_id' _).exp.const_add 1) (by positivity)
  rw [hder.deriv]
  field_simp

end LoadingEffectOnTheCompositionOf
